import Mathlib

/-!
# Kinetic energy and optimal exponent of a Slater-type orbital in a Coulomb field

An electron occupies a normalised Slater-type orbital proportional to r^(n−1)·e^(−zr)·Y_lm, with exponent z and angular momentum l, on a fixed point nucleus of charge Zs (nonrelativistic, atomic units). The theorems treat n and l as real numbers. The integrals are taken as given: ⟨1/r⟩ = z/n, and the position-space and momentum-space expressions for the kinetic energy ⟨T⟩.

With dd = n+2l(l+1) and tc = dd/(2n(2n−1)), the kinetic energy is tc·z² and the total energy is E(z) = tc·z² − Zs·z/n. With zc = (2n−1)/dd and ec = −(2n−1)/(2n·dd), the optimal exponent is Zs·zc and its energy is Zs²·ec.

The momentum-space route starts from the functions r^l·e^(−ar)·Y_lm and r^l·e^(−br)·Y_lm with exponents a and b; k is the magnitude of the momentum. Differentiating q = n−l−1 times in each exponent raises the power of r to n−1.
-/

open Real

namespace KineticEnergyAndOptimalExponentOf

/-- The radial part 1/(2(2n−1)) and the centrifugal part l(l+1)/(n(2n−1)) of the kinetic energy, both in units of z², add up to tc. -/
theorem radial_plus_angular_kinetic_coefficient (n l dd tc : ℝ) (hn : 0 < n) (hne : 2 * n * (2 * n - 1) ≠ 0) (hne1 : 2 * (2 * n - 1) ≠ 0)
    (hne2 : n * (2 * n - 1) ≠ 0) (edd : dd = n + 2 * l * (l + 1))
    (etc : tc = dd / (2 * n * (2 * n - 1))) :
    1 / (2 * (2 * n - 1)) + l * (l + 1) / (n * (2 * n - 1)) = tc := by
  subst etc edd
  field_simp

/-- For positive k, a and b, the product (k²+a²)(k²+b²), whose factors occur in the denominators of the two Fourier transforms, equals k²(x²+s²) with x = k − ab/k and s = a + b. -/
theorem momentum_denominator_product (k a b : ℝ) (hk : 0 < k) (ha : 0 < a) (hb : 0 < b) :
    (k ^ 2 + a ^ 2) * (k ^ 2 + b ^ 2) = k ^ 2 * ((k - a * b / k) ^ 2 + (a + b) ^ 2) := by
  field_simp
  ring

/-- For q = n−l−1, the product q(2n−1−q) in the momentum-space kinetic energy equals n(n−1) − l(l+1). -/
theorem differentiation_count_product_in_n_and_l (n l : ℝ) (hn : 0 < n) :
    (n - l - 1) * (2 * n - 1 - (n - l - 1)) = n * (n - 1) - l * (l + 1) := by
  ring

/-- The momentum-space expression for ⟨T⟩/z², namely ½[1 − 2q/n + 2q²/(n(2n−1))] with q = n−l−1, equals tc. -/
theorem momentum_space_kinetic_coefficient (n l dd tc : ℝ) (hn : 0 < n) (hne : 2 * n * (2 * n - 1) ≠ 0) (hne1 : n * (2 * n - 1) ≠ 0)
    (edd : dd = n + 2 * l * (l + 1)) (etc : tc = dd / (2 * n * (2 * n - 1))) :
    (1 - 2 * (n - l - 1) / n + 2 * (n - l - 1) ^ 2 / (n * (2 * n - 1))) / 2 = tc := by
  subst etc edd
  grind

/-- The derivative of the energy E(z) with respect to the exponent vanishes at z = Zs·zc = Zs(2n−1)/dd. -/
theorem energy_stationary_at_optimal_exponent (Zs n l dd zc : ℝ) (hZs : 0 < Zs) (hn : 0 < n) (hne : dd ≠ 0)
    (hne1 : 2 * n * (2 * n - 1) ≠ 0) (edd : dd = n + 2 * l * (l + 1))
    (ezc : zc = (2 * n - 1) / dd) :
    deriv (fun z ↦ (n + 2 * l * (l + 1)) / (2 * n * (2 * n - 1)) * z ^ 2 - Zs * z / n) (Zs * zc) = 0 := by
  subst ezc edd
  have hder : HasDerivAt (fun z ↦ (n + 2 * l * (l + 1)) / (2 * n * (2 * n - 1)) * z ^ 2 - Zs * z / n) _ (Zs * ((2 * n - 1) / (n + 2 * l * (l + 1)))) :=
    (((hasDerivAt_id' _).fun_pow 2).const_mul ((n + 2 * l * (l + 1)) / (2 * n * (2 * n - 1)))).fun_sub (((hasDerivAt_id' _).const_mul Zs).div_const n)
  rw [hder.deriv]
  grind

/-- At the exponent z = Zs·zc the energy E(z) equals Zs²·ec = −Zs²(2n−1)/(2n·dd). -/
theorem energy_at_optimal_exponent (Zs n l dd ec zc : ℝ) (hZs : 0 < Zs) (hn : 0 < n) (hne : 2 * n * dd ≠ 0) (hne1 : dd ≠ 0)
    (hne2 : 2 * n * (2 * n - 1) ≠ 0) (edd : dd = n + 2 * l * (l + 1))
    (eec : ec = (-(2 * n - 1)) / (2 * n * dd)) (ezc : zc = (2 * n - 1) / dd) :
    (n + 2 * l * (l + 1)) / (2 * n * (2 * n - 1)) * (Zs * zc) ^ 2 - Zs * (Zs * zc) / n = Zs ^ 2 * ec := by
  subst ezc eec edd
  field_simp
  ring

/-- At the optimal exponent the kinetic energy tc·zc² equals minus the total energy ec, both in units of Zs². -/
theorem virial_kinetic_eq_neg_energy (n l dd ec tc zc : ℝ) (hn : 0 < n) (hne : 2 * n * dd ≠ 0)
    (hne1 : 2 * n * (2 * n - 1) ≠ 0) (hne2 : dd ≠ 0) (edd : dd = n + 2 * l * (l + 1))
    (eec : ec = (-(2 * n - 1)) / (2 * n * dd)) (etc : tc = dd / (2 * n * (2 * n - 1)))
    (ezc : zc = (2 * n - 1) / dd) :
    tc * zc ^ 2 = -ec := by
  subst ezc etc eec edd
  field_simp

/-- At the optimal exponent the nuclear-attraction energy −zc/n equals twice the total energy ec, both in units of Zs². -/
theorem virial_attraction_eq_twice_energy (n l dd ec zc : ℝ) (hn : 0 < n) (hne : 2 * n * dd ≠ 0) (hne1 : dd ≠ 0)
    (edd : dd = n + 2 * l * (l + 1)) (eec : ec = (-(2 * n - 1)) / (2 * n * dd))
    (ezc : zc = (2 * n - 1) / dd) :
    (-zc) / n = 2 * ec := by
  subst ezc eec edd
  field_simp

/-- The optimal exponent minus the hydrogen-like exponent Zs/n, in units of Zs, equals 2(n−l−1)(n+l)/(n·dd). -/
theorem optimal_exponent_minus_hydrogenic_exponent (n l dd zc : ℝ) (hn : 0 < n) (hne : dd ≠ 0) (hne1 : n * dd ≠ 0)
    (edd : dd = n + 2 * l * (l + 1)) (ezc : zc = (2 * n - 1) / dd) :
    zc - 1 / n = 2 * (n - l - 1) * (n + l) / (n * dd) := by
  subst ezc edd
  field_simp
  ring

/-- The expression n·dd − (2n−1)(l+1)², the numerator of the gap between the optimised energy and the lowest Coulomb level of angular momentum l, equals (n−l−1)². -/
theorem energy_gap_numerator_is_square (n l dd : ℝ) (hn : 0 < n) (edd : dd = n + 2 * l * (l + 1)) :
    n * dd - (2 * n - 1) * (l + 1) ^ 2 = (n - l - 1) ^ 2 := by
  subst edd
  ring

/-- In units of Zs², the optimised energy ec minus the lowest Coulomb level of angular momentum l, −1/(2(l+1)²), equals (n−l−1)²/(2n·dd·(l+1)²). -/
theorem optimised_energy_minus_lowest_coulomb_level (n l dd ec : ℝ) (hn : 0 < n) (hne : 2 * n * dd ≠ 0) (hne1 : 2 * (l + 1) ^ 2 ≠ 0)
    (hne2 : 2 * n * dd * (l + 1) ^ 2 ≠ 0) (edd : dd = n + 2 * l * (l + 1))
    (eec : ec = (-(2 * n - 1)) / (2 * n * dd)) :
    ec + 1 / (2 * (l + 1) ^ 2) = (n - l - 1) ^ 2 / (2 * n * dd * (l + 1) ^ 2) := by
  subst eec edd
  grind

end KineticEnergyAndOptimalExponentOf
